import Mathlib

/-!
# Fractional charge transfer between a Na atom and an Au cluster in SCC-DFTB

A Na atom lies at distance Rs from an Au cluster's centre. The neutral pair is described by spin-unpolarised self-consistent-charge density-functional tight binding (SCC-DFTB) at zero temperature, without overlap, hopping or repulsive potential. Each site has one orbital, singly occupied when neutral. After x electrons move to the cluster, the occupations are na = 1 − x (Na) and 1 + x (cluster).

The neutral levels are ea (Na) and eb (cluster), and the Hubbard parameters are Ua and Ub. The sites interact as point charges with coupling gs = kk/Rs, where kk = e²/(4πε₀). The energy sums occupation times level and half the Hubbard parameter times squared electron excess over both sites, plus gs times the product of the excesses.

Ds = ea − eb is the level difference, Ks = Ua + Ub − 2kk/Rs the curvature, and ΔE the energy relative to the neutral fragments.
-/

open Real

namespace FractionalChargeTransferBetweenANa

/-- Transferring x electrons from Na to the cluster changes the energy by ΔE = −(ea − eb)x + (Ua + Ub − 2kk/Rs)x²/2. -/
theorem transfer_energy_is_quadratic (x Ua Ub kk ea eb Rs : ℝ) (hx : 0 < x) (hUa : 0 < Ua) (hUb : 0 < Ub) (hkk : 0 < kk)
    (hRs : 0 < Rs) :
    (1 - x) * ea + (1 + x) * eb + Ua * (-x) ^ 2 / 2 + Ub * x ^ 2 / 2 + kk / Rs * (-x) * x - (ea + eb) = (-(ea - eb)) * x + (Ua + Ub - 2 * kk / Rs) * x ^ 2 / 2 := by
  ring

/-- The self-consistent Na level, the derivative of the energy with respect to na at fixed cluster occupation 1 + x, equals ea − (Ua − gs)x at na = 1 − x. -/
theorem sodium_self_consistent_level (x Ua Ub gs ea eb : ℝ) (hx : 0 < x) (hUa : 0 < Ua) (hUb : 0 < Ub) (hgs : 0 < gs) :
    deriv (fun na ↦ na * ea + (1 + x) * eb + Ua * (na - 1) ^ 2 / 2 + Ub * (1 + x - 1) ^ 2 / 2 + gs * (na - 1) * (1 + x - 1)) (1 - x) = ea - (Ua - gs) * x := by
  have hder : HasDerivAt (fun na ↦ na * ea + (1 + x) * eb + Ua * (na - 1) ^ 2 / 2 + Ub * (1 + x - 1) ^ 2 / 2 + gs * (na - 1) * (1 + x - 1)) _ (1 - x) :=
    (((((hasDerivAt_id' _).mul_const ea).add_const ((1 + x) * eb)).fun_add (((((hasDerivAt_id' _).sub_const 1).fun_pow 2).const_mul Ua).div_const 2)).add_const (Ub * (1 + x - 1) ^ 2 / 2)).fun_add ((((hasDerivAt_id' _).sub_const 1).const_mul gs).mul_const (1 + x - 1))
  rw [hder.deriv]
  ring

/-- The derivative of ΔE with respect to x equals the self-consistent cluster level eb + (Ub − gs)x minus the self-consistent Na level ea − (Ua − gs)x. -/
theorem energy_slope_eq_level_difference (x Ua Ub gs ea eb : ℝ) (hx : 0 < x) (hUa : 0 < Ua) (hUb : 0 < Ub) (hgs : 0 < gs) :
    deriv (fun x ↦ (-(ea - eb)) * x + (Ua + Ub - 2 * gs) * x ^ 2 / 2) x = eb + (Ub - gs) * x - (ea - (Ua - gs) * x) := by
  have hder : HasDerivAt (fun x ↦ (-(ea - eb)) * x + (Ua + Ub - 2 * gs) * x ^ 2 / 2) _ x :=
    ((hasDerivAt_id' _).const_mul (-(ea - eb))).fun_add ((((hasDerivAt_id' _).fun_pow 2).const_mul (Ua + Ub - 2 * gs)).div_const 2)
  rw [hder.deriv]
  ring

/-- At the transfer x = Ds/Ks, where the levels align, ΔE equals −Ds²/(2Ks). -/
theorem energy_at_level_alignment (Ds Ks : ℝ) (hDs : 0 < Ds) (hKs : 0 < Ks) :
    (-Ds) * (Ds / Ks) + Ks * (Ds / Ks) ^ 2 / 2 = (-Ds ^ 2) / (2 * Ks) := by
  field_simp
  ring

/-- The energy −Ds²/(2Ks) at distance Rs minus its value −Ds²/(2(Ua + Ub)) at infinite separation equals −kk/Rs times the product of the corresponding transfers, Ds/Ks and Ds/(Ua + Ub). -/
theorem aligned_energy_minus_dissociation_limit (Ds Ua Ub kk Rs : ℝ) (hDs : 0 < Ds) (hUa : 0 < Ua) (hUb : 0 < Ub) (hkk : 0 < kk)
    (hRs : 0 < Rs) (hne : 2 * (Ua + Ub - 2 * kk / Rs) ≠ 0) (hne1 : Ua + Ub - 2 * kk / Rs ≠ 0) :
    (-Ds ^ 2) / (2 * (Ua + Ub - 2 * kk / Rs)) + Ds ^ 2 / (2 * (Ua + Ub)) = (-kk) * (Ds / (Ua + Ub - 2 * kk / Rs)) * (Ds / (Ua + Ub)) / Rs := by
  grind

/-- The force, minus the derivative of −Ds²/(2(Ua + Ub − 2kk/Rs)) with respect to Rs, equals −kk(Ds/Ks)²/Rs². This is the Coulomb attraction of opposite charges of magnitude Ds/Ks in units of e. -/
theorem force_is_coulomb_force_of_transferred_charge (Ds Ua Ub kk Rs : ℝ) (hDs : 0 < Ds) (hUa : 0 < Ua) (hUb : 0 < Ub) (hkk : 0 < kk)
    (hRs : 0 < Rs) (hne : 2 * (Ua + Ub - 2 * kk / Rs) ≠ 0) (hne1 : Ua + Ub - 2 * kk / Rs ≠ 0) :
    -deriv (fun Rs ↦ (-Ds ^ 2) / (2 * (Ua + Ub - 2 * kk / Rs))) Rs = (-kk) * (Ds / (Ua + Ub - 2 * kk / Rs)) ^ 2 / Rs ^ 2 := by
  have hder : HasDerivAt (fun Rs ↦ (-Ds ^ 2) / (2 * (Ua + Ub - 2 * kk / Rs))) _ Rs :=
    (hasDerivAt_const _ (-Ds ^ 2)).fun_div ((((hasDerivAt_const _ (2 * kk)).fun_div (hasDerivAt_id' _) (by positivity)).const_sub (Ua + Ub)).const_mul 2) hne
  rw [hder.deriv]
  field_simp
  ring

/-- ΔE at transfer x minus the energy x(−Ds + Ks/2) of a mixture of the neutral pair and the ion pair, with weights 1 − x and x, equals −Ks·x(1 − x)/2. -/
theorem energy_deviation_from_linear_mixture (x Ds Ks : ℝ) (hx : 0 < x) (hDs : 0 < Ds) (hKs : 0 < Ks) :
    (-Ds) * x + Ks * x ^ 2 / 2 - x * ((-Ds) + Ks / 2) = (-Ks) * x * (1 - x) / 2 := by
  ring

/-- For positive curvature Ks, ΔE at transfer x equals the energy −Ds²/(2Ks) at level alignment plus Ks(x − Ds/Ks)²/2. -/
theorem transfer_energy_completed_square (x Ds Ks : ℝ) (hx : 0 < x) (hDs : 0 < Ds) (hKs : 0 < Ks) :
    (-Ds) * x + Ks * x ^ 2 / 2 = (-Ds ^ 2) / (2 * Ks) + Ks * (x - Ds / Ks) ^ 2 / 2 := by
  field_simp
  ring

/-- Here x is the aligned transfer Ds/(Ua + Ub) at infinite separation, and Ds(1 − x)²/(2x) is the gap by which the fractional state lies below the ion pair. At fixed Ds, the derivative of this expression with respect to x is −Ds(1 − x²)/(2x²). -/
theorem derivative_of_gap_to_ion_pair (x Ds : ℝ) (hx : 0 < x) (hDs : 0 < Ds) :
    deriv (fun x ↦ Ds * (1 - x) ^ 2 / (2 * x)) x = (-Ds) * (1 - x ^ 2) / (2 * x ^ 2) := by
  have hder : HasDerivAt (fun x ↦ Ds * (1 - x) ^ 2 / (2 * x)) _ x :=
    ((((hasDerivAt_id' _).const_sub 1).fun_pow 2).const_mul Ds).fun_div ((hasDerivAt_id' _).const_mul 2) (by positivity)
  rw [hder.deriv]
  ring

end FractionalChargeTransferBetweenANa
